# With the short-range energy fixed, a larger London coefficient never lengthens a dimer and always lowers its minimum energy

Let a dimer have only two allowed separations, $a<b$, and add $-\delta/R^6$ with $\delta>0$ to its energy: both energies fall, the one at $a$ by more, so the minimum may move from $b$ to $a$ but never from $a$ to $b$. The Lean file below proves the same for any set of positive separations on which both energies have a minimiser.

```lean
import Mathlib

open Set Filter Topology

namespace DispersionBoundDimer

noncomputable section

/-- Energy of a dimer at separation `R ≠ 0`: a short-range energy `P` plus the
London dispersion term `-C / R ^ 6`. -/
def dimerEnergy (P : ℝ → ℝ) (C R : ℝ) : ℝ := P R - C / R ^ 6

/-- The inverse sixth power falls strictly with the separation, for positive separations. -/
theorem inv_sixth_lt {a b : ℝ} (ha : 0 < a) (hab : a < b) : 1 / b ^ 6 < 1 / a ^ 6 :=
  one_div_lt_one_div_of_lt (pow_pos ha 6) (pow_lt_pow_left₀ hab ha.le (by norm_num))

/-- If the Pauli repulsion is strictly decreasing on a set of positive separations and the
dispersion coefficient is zero or negative, the dimer energy is strictly decreasing there. -/
theorem strictAntiOn_of_nonpos {P : ℝ → ℝ} {S : Set ℝ} {C : ℝ} (hS : S ⊆ Ioi 0)
    (hP : StrictAntiOn P S) (hC : C ≤ 0) : StrictAntiOn (dimerEnergy P C) S := by
  intro a ha b hb hab
  have e : ∀ x, dimerEnergy P C x = P x + -C * (1 / x ^ 6) := by
    intro x
    unfold dimerEnergy
    ring
  have h1 := hP ha hb hab
  have h2 := mul_le_mul_of_nonneg_left (inv_sixth_lt (hS ha) hab).le (neg_nonneg.2 hC)
  rw [e, e]
  linarith

/-- If the Pauli repulsion is strictly decreasing on a set of positive separations, a local
minimum of the dimer energy in the interior of that set requires a positive dispersion
coefficient. -/
theorem dispersion_pos_of_well {P : ℝ → ℝ} {S : Set ℝ} {C R : ℝ} (hS : S ⊆ Ioi 0)
    (hP : StrictAntiOn P S) (hR : S ∈ 𝓝 R) (hmin : IsLocalMin (dimerEnergy P C) R) :
    0 < C := by
  by_contra hC
  have hanti := strictAntiOn_of_nonpos hS hP (not_lt.1 hC)
  -- a slightly larger separation lies in `S` and should not have lower energy
  have hev : ∀ᶠ x in 𝓝 R, dimerEnergy P C R ≤ dimerEnergy P C x ∧ x ∈ S :=
    Filter.Eventually.and hmin hR
  have hev' : ∀ᶠ x in 𝓝[>] R, dimerEnergy P C R ≤ dimerEnergy P C x ∧ x ∈ S :=
    hev.filter_mono nhdsWithin_le_nhds
  obtain ⟨x, ⟨hle, hxS⟩, hx⟩ := (hev'.and self_mem_nhdsWithin).exists
  exact absurd (hanti (mem_of_mem_nhds hR) hxS hx) (not_lt_of_ge hle)

/-- Without dispersion there is no well: if the repulsion is strictly decreasing on a set of
positive separations, the energy with `C = 0` has no local minimum in its interior. -/
theorem no_well_without_dispersion {P : ℝ → ℝ} {S : Set ℝ} {R : ℝ} (hS : S ⊆ Ioi 0)
    (hP : StrictAntiOn P S) (hR : S ∈ 𝓝 R) : ¬ IsLocalMin (dimerEnergy P 0) R :=
  fun h => lt_irrefl 0 (dispersion_pos_of_well hS hP hR h)

/-- When the dispersion coefficient changes from `C₁` to `C₂`, the minimum energy over a set falls
by at least the fall of the dispersion term `-C / R ^ 6` at the old minimiser, and by at most its
fall at the new one (a negative fall is a rise). -/
theorem energy_lowering_bounds {P : ℝ → ℝ} {S : Set ℝ} {C₁ C₂ R₁ R₂ : ℝ}
    (hR₁ : R₁ ∈ S) (hR₂ : R₂ ∈ S)
    (h₁ : IsMinOn (dimerEnergy P C₁) S R₁) (h₂ : IsMinOn (dimerEnergy P C₂) S R₂) :
    (C₂ - C₁) / R₁ ^ 6 ≤ dimerEnergy P C₁ R₁ - dimerEnergy P C₂ R₂ ∧
      dimerEnergy P C₁ R₁ - dimerEnergy P C₂ R₂ ≤ (C₂ - C₁) / R₂ ^ 6 := by
  have shift : ∀ x, dimerEnergy P C₂ x = dimerEnergy P C₁ x - (C₂ - C₁) / x ^ 6 := by
    intro x
    unfold dimerEnergy
    ring
  -- each minimiser is a trial geometry for the other energy
  have a := isMinOn_iff.1 h₁ R₂ hR₂
  have b := isMinOn_iff.1 h₂ R₁ hR₁
  have s₁ := shift R₁
  have s₂ := shift R₂
  constructor <;> linarith

/-- On a set of positive separations, a larger dispersion coefficient never moves the minimiser to a
larger separation, and it strictly lowers the minimum energy, provided that both energies have a
minimiser there. -/
theorem overestimated_dispersion {P : ℝ → ℝ} {S : Set ℝ} {C₁ C₂ R₁ R₂ : ℝ}
    (hS : S ⊆ Ioi 0) (hC : C₁ < C₂) (hR₁ : R₁ ∈ S) (hR₂ : R₂ ∈ S)
    (h₁ : IsMinOn (dimerEnergy P C₁) S R₁) (h₂ : IsMinOn (dimerEnergy P C₂) S R₂) :
    R₂ ≤ R₁ ∧ dimerEnergy P C₂ R₂ < dimerEnergy P C₁ R₁ := by
  obtain ⟨lo, hi⟩ := energy_lowering_bounds hR₁ hR₂ h₁ h₂
  constructor
  · by_contra hlt
    have h := mul_lt_mul_of_pos_left (inv_sixth_lt (hS hR₁) (not_le.1 hlt)) (sub_pos.2 hC)
    simp only [mul_one_div] at h
    linarith
  · have h : 0 < (C₂ - C₁) / R₁ ^ 6 := div_pos (sub_pos.2 hC) (pow_pos (hS hR₁) 6)
    linarith

/-- The slope of the dimer energy at a nonzero separation is `P' + 6 C / R ^ 7`, where `P'` is
the slope of the short-range energy. -/
theorem hasDerivAt_dimerEnergy {P : ℝ → ℝ} {P' C R : ℝ} (hR : R ≠ 0)
    (hP : HasDerivAt P P' R) : HasDerivAt (dimerEnergy P C) (P' + 6 * C / R ^ 7) R := by
  have hpow : HasDerivAt (fun x : ℝ => x ^ 6) (6 * R ^ 5) R := by
    simpa using hasDerivAt_pow 6 R
  have hdiv : HasDerivAt (fun x : ℝ => C / x ^ 6)
      ((0 * R ^ 6 - C * (6 * R ^ 5)) / (R ^ 6) ^ 2) R :=
    (hasDerivAt_const R C).fun_div hpow (pow_ne_zero 6 hR)
  have h : HasDerivAt (dimerEnergy P C)
      (P' - (0 * R ^ 6 - C * (6 * R ^ 5)) / (R ^ 6) ^ 2) R := hP.fun_sub hdiv
  have e : (0 * R ^ 6 - C * (6 * R ^ 5)) / (R ^ 6) ^ 2 = -(6 * C) / R ^ 7 := by
    rw [div_eq_div_iff (pow_ne_zero 2 (pow_ne_zero 6 hR)) (pow_ne_zero 7 hR)]
    ring
  refine h.congr_deriv ?_
  rw [e]
  ring

/-- Let both energies be minimised over the same set `S` of positive separations. If the minimiser
for the smaller coefficient is interior to `S` and the short-range energy is differentiable at that
point, the minimiser for the larger coefficient lies at a strictly smaller separation. -/
theorem strict_shortening {P : ℝ → ℝ} {S : Set ℝ} {C₁ C₂ R₁ R₂ : ℝ}
    (hS : S ⊆ Ioi 0) (hC : C₁ < C₂) (hR₁ : S ∈ 𝓝 R₁) (hR₂ : R₂ ∈ S)
    (hP : DifferentiableAt ℝ P R₁)
    (h₁ : IsMinOn (dimerEnergy P C₁) S R₁) (h₂ : IsMinOn (dimerEnergy P C₂) S R₂) :
    R₂ < R₁ := by
  have hmem := mem_of_mem_nhds hR₁
  have hpos : 0 < R₁ := hS hmem
  refine lt_of_le_of_ne (overestimated_dispersion hS hC hmem hR₂ h₁ h₂).1 ?_
  intro heq
  rw [heq] at h₂
  -- the forces cannot balance at one separation for two different coefficients
  have f₁ := (h₁.isLocalMin hR₁).hasDerivAt_eq_zero
    (hasDerivAt_dimerEnergy hpos.ne' hP.hasDerivAt)
  have f₂ := (h₂.isLocalMin hR₁).hasDerivAt_eq_zero
    (hasDerivAt_dimerEnergy hpos.ne' hP.hasDerivAt)
  have h : 6 * C₁ / R₁ ^ 7 = 6 * C₂ / R₁ ^ 7 := by linarith
  have h' := (div_left_inj' (pow_ne_zero 7 hpos.ne')).1 h
  linarith

/-- A model repulsion with a kink at `R = 1`, for separations `R ≠ 0`. -/
def kinkedRepulsion (R : ℝ) : ℝ := max (1 / R ^ 6) (4 * (1 / R ^ 6) - 3)

/-- The kinked repulsion is strictly decreasing at positive separations, yet `R = 1` minimises
the dimer energy both for `C = 2` and for `C = 3`. -/
theorem kinked_same_bond_length :
    StrictAntiOn kinkedRepulsion (Ioi 0) ∧
      IsMinOn (dimerEnergy kinkedRepulsion 2) (Ioi 0) 1 ∧
      IsMinOn (dimerEnergy kinkedRepulsion 3) (Ioi 0) 1 := by
  have e : ∀ C x, dimerEnergy kinkedRepulsion C x = kinkedRepulsion x - C * (1 / x ^ 6) := by
    intro C x
    unfold dimerEnergy
    ring
  have one : kinkedRepulsion 1 = 1 := by norm_num [kinkedRepulsion]
  have left : ∀ x, 1 / x ^ 6 ≤ kinkedRepulsion x := fun x => le_max_left _ _
  have right : ∀ x, 4 * (1 / x ^ 6) - 3 ≤ kinkedRepulsion x := fun x => le_max_right _ _
  refine ⟨?_, ?_, ?_⟩
  · intro a ha b _ hab
    have h := inv_sixth_lt ha hab
    exact max_lt_max h (by linarith)
  all_goals
    rw [isMinOn_iff]
    intro x _
    have hl := left x
    have hr := right x
    rw [e, e, one, one_pow, div_one]
    linarith

/-- Lennard-Jones dimer: for the repulsion `A / r ^ 12` with `A > 0`, the positive separation
with `C R ^ 6 = 2 A` minimises the energy, and the minimum energy is `-C ^ 2 / (4 A)`. -/
theorem lennardJones_minimum {A C R : ℝ} (hA : 0 < A) (hR : 0 < R) (h : C * R ^ 6 = 2 * A) :
    IsMinOn (dimerEnergy (fun r => A / r ^ 12) C) (Ioi 0) R ∧
      dimerEnergy (fun r => A / r ^ 12) C R = -C ^ 2 / (4 * A) := by
  have e : ∀ r, dimerEnergy (fun r => A / r ^ 12) C r
      = A * (1 / r ^ 6) ^ 2 - C * (1 / r ^ 6) := by
    intro r
    simp only [dimerEnergy]
    ring
  have hx : C = 2 * A * (1 / R ^ 6) := by
    rw [mul_one_div]
    exact eq_div_of_mul_eq (pow_pos hR 6).ne' h
  constructor
  · rw [isMinOn_iff]
    intro r _
    rw [e, e, hx]
    -- the energy above the minimum is a perfect square in the inverse sixth power
    nlinarith [mul_nonneg hA.le (sq_nonneg (1 / r ^ 6 - 1 / R ^ 6))]
  · rw [e, hx, eq_div_iff (by positivity)]
    ring

end

end DispersionBoundDimer
```

```lean
#print axioms DispersionBoundDimer.no_well_without_dispersion
#print axioms DispersionBoundDimer.strict_shortening
#print axioms DispersionBoundDimer.kinked_same_bond_length
#print axioms DispersionBoundDimer.lennardJones_minimum
```

```
'DispersionBoundDimer.no_well_without_dispersion' depends on axioms: [propext, Classical.choice, Quot.sound]
'DispersionBoundDimer.strict_shortening' depends on axioms: [propext, Classical.choice, Quot.sound]
'DispersionBoundDimer.kinked_same_bond_length' depends on axioms: [propext, Classical.choice, Quot.sound]
'DispersionBoundDimer.lennardJones_minimum' depends on axioms: [propext, Classical.choice, Quot.sound]
```

## Two coefficients, one short-range energy

The energy at separation $R$ is

$$V_C(R)=P(R)-\frac{C}{R^6},$$

written `dimerEnergy P C R`. Here $P$ is the short-range energy, which for closed-shell atoms is mainly Pauli repulsion, and $C$ is the London coefficient, which stands for the attraction between correlated charge fluctuations on the two atoms. Both are real-valued inputs in any consistent units.

The main theorem, `overestimated_dispersion`, takes a set $S$ of positive separations (`S ⊆ Ioi 0`), coefficients $C_1<C_2$, and points $R_1,R_2\in S$ that minimise $V_{C_1}$ and $V_{C_2}$ over $S$. It concludes that

$$R_2\le R_1,\qquad V_{C_2}(R_2)<V_{C_1}(R_1).$$

Nothing is assumed about $P$, not even continuity. The minimisers need not be unique, but their existence is a hypothesis. This matters for the choice of $S$: with an exponential repulsion and $C>0$, the energy tends to $-\infty$ as $R\to0$, so $S$ has to leave out the shortest separations.

A minimiser is expressed by `IsMinOn`, which compares energies across all of $S$ and allows an endpoint. A well is a local minimum, `IsLocalMin`, and the condition `S ∈ 𝓝 R` says that $R$ is interior to $S$. If $P$ is strictly decreasing on $S$, `dispersion_pos_of_well` says that an interior well requires $C>0$, and `no_well_without_dispersion` rules one out at $C=0$. That case represents a Hartree–Fock curve only where the curve really is purely repulsive, as is expected for a rare-gas dimer; the strict decrease is assumed, not derived from a wavefunction.

For dispersion-corrected density functional theory, the result gives the direction of the error caused by too large a coefficient, in a model with one undamped $R^{-6}$ term and an unchanged $P$. Terms that are the same for both coefficients, such as a fixed $R^{-8}$ term, can be counted in $P$. Damping of the $R^{-6}$ term is not covered, nor are higher multipole terms or a functional that change together with $C$. A lower minimum means stronger binding when both curves are measured from the same separated-atom limit.

## Why a purely repulsive curve has no well

Let $C\le0$ and take $a<b$ in $S$. Then $P(b)<P(a)$, and since $1/b^6<1/a^6$ and $-C\ge0$, also $-C/b^6\le -C/a^6$. Adding the two gives $V_C(b)<V_C(a)$, which is `strictAntiOn_of_nonpos`.

At an interior local minimum $R$, every slightly larger separation lies in $S$ and has energy at least $V_C(R)$, which contradicts the strict decrease. The Lean proof restricts the neighbourhood of $R$ to its right-hand side, `𝓝[>] R`, and extracts one such separation.

## Each minimiser tested in the other energy

The two energies differ by a known term:

$$V_{C_2}(R)=V_{C_1}(R)-\frac{C_2-C_1}{R^6}.$$

Since $R_2$ minimises $V_{C_2}$,

$$V_{C_2}(R_2)\le V_{C_2}(R_1)=V_{C_1}(R_1)-\frac{C_2-C_1}{R_1^6}.$$

Since $R_1$ minimises $V_{C_1}$,

$$V_{C_1}(R_1)\le V_{C_1}(R_2)=V_{C_2}(R_2)+\frac{C_2-C_1}{R_2^6}.$$

Together these bracket the energy lowering:

$$\frac{C_2-C_1}{R_1^6}\le V_{C_1}(R_1)-V_{C_2}(R_2)\le\frac{C_2-C_1}{R_2^6}.$$

This is `energy_lowering_bounds`. Its local fact `shift` is the difference formula, `a` and `b` are the two trial inequalities, and `linarith` combines them.

Now let $C_1<C_2$. The left end of the bracket is positive, so the minimum energy falls strictly. Dividing the outer inequality by $C_2-C_1$ gives $1/R_1^6\le1/R_2^6$, hence $R_2\le R_1$. Lean argues the last step by contradiction: if $R_1<R_2$, then `inv_sixth_lt` puts the upper bound below the lower one.

## When the bond becomes strictly shorter

Suppose that $R_1$ is interior to $S$ and that $P$ is differentiable there. The slope of the energy, computed in `hasDerivAt_dimerEnergy`, is

$$V_C'(R)=P'(R)+\frac{6C}{R^7}.$$

If $R_2$ were equal to $R_1$, both slopes would vanish at that point, so $6C_1/R_1^7=6C_2/R_1^7$ and $C_1=C_2$, a contradiction. Therefore $R_2<R_1$, which is `strict_shortening`.

A kink can hold the bond length fixed. With $u=1/R^6$, `kinkedRepulsion` is $P=\max(u,\,4u-3)$, strictly decreasing in $R$. Then

$$V_2=\max(-u,\,2u-3),\qquad V_3=\max(-2u,\,u-3).$$

In each maximum the first branch falls with $u$ and the second rises, and they cross at $u=1$. Both minima therefore lie at $R=1$, with energies $-1$ and $-2$. In `kinked_same_bond_length`, `linarith` obtains the minima from the two lower bounds that the maximum supplies.

## The Lennard-Jones minimum as a completed square

For $P=A/R^{12}$ with $A>0$, let $R_0>0$ satisfy $CR_0^6=2A$, which forces $C>0$; this $R_0$ is the `R` of `lennardJones_minimum`. Put $u_0=1/R_0^6$, so that $C=2Au_0$. Then

$$V_C=Au^2-Cu=A(u-u_0)^2-Au_0^2.$$

The square is nonnegative and vanishes at $R_0$, so $R_0$ minimises the energy over all positive separations, with value $-Au_0^2=-C^2/(4A)$. The Lean proof passes the same square to `nlinarith`.
